import Mathlib

/-!
# Marangoni stress and flow in a water wedge that absorbs alcohol

Alcohol vapour enters a steady water wedge at a uniform rate Ja per unit surface area. The solid is impermeable and no-slip; no net liquid crosses any section. x runs from the contact line to the bulk at x = L, where the concentration is cL; z is the height above the solid, th the slope, H or hw the local depth th·x. D is the diffusion coefficient, m the viscosity. Surface tension is g0 − b·c at concentration c. tau is the surface stress toward the bulk, pgrad the pressure gradient dp/dx, uz the velocity along x at height z in the thin-wedge approximation. G = Ja/(D·th) is the magnitude of the thin-wedge diffusive gradient (dc/dx = −G), and Pw = k·th²·x², with k = tau/(4·m·D), is the Péclet number based on surface velocity and depth.
-/

open Real

namespace MarangoniStressAndFlowInA

/-- The concentration c = cL + Ja·√(1 + th²)·(L − x)/(D·th), which does not depend on z, satisfies the uptake condition D·n·∇c = Ja, where n = (−th, 1)/√(1 + th²) is the outward normal of the liquid surface. -/
theorem linear_concentration_satisfies_uptake_condition (x D Ja th cL L : ℝ) (hx : 0 < x) (hD : 0 < D) (hJa : 0 < Ja) (hth : 0 < th)
    (hcL : 0 < cL) (hL : 0 < L) :
    D * ((-th) * deriv (fun x ↦ cL + Ja * √(1 + th ^ 2) * (L - x) / (D * th)) x + 0) / √(1 + th ^ 2) = Ja := by
  have hder : HasDerivAt (fun x ↦ cL + Ja * √(1 + th ^ 2) * (L - x) / (D * th)) _ x :=
    ((((hasDerivAt_id' _).const_sub L).const_mul (Ja * √(1 + th ^ 2))).div_const (D * th)).const_add cL
  rw [hder.deriv]
  field_simp
  ring

/-- For the concentration c = cL + Ja·√(1 + th²)·(L − x)/(D·th), the gradient of the tension g0 − b·c along the surface, that is, its x-derivative divided by √(1 + th²), equals b·Ja/(D·th) at every x > 0. -/
theorem tension_gradient_along_surface_is_uniform (x D Ja th b g0 cL L : ℝ) (hx : 0 < x) (hD : 0 < D) (hJa : 0 < Ja) (hth : 0 < th)
    (hb : 0 < b) (hg0 : 0 < g0) (hcL : 0 < cL) (hL : 0 < L) :
    deriv (fun x ↦ g0 - b * (cL + Ja * √(1 + th ^ 2) * (L - x) / (D * th))) x / √(1 + th ^ 2) = b * Ja / (D * th) := by
  have hder : HasDerivAt (fun x ↦ g0 - b * (cL + Ja * √(1 + th ^ 2) * (L - x) / (D * th))) _ x :=
    ((((((hasDerivAt_id' _).const_sub L).const_mul (Ja * √(1 + th ^ 2))).div_const (D * th)).const_add cL).const_mul b).const_sub g0
  rw [hder.deriv]
  field_simp

/-- With pgrad = 3·tau/(2·H), the pressure gradient for zero net flow, the thin-wedge velocity uz = (pgrad/m)·(z²/2 − H·z) + tau·z/m equals (tau·H/(4·m))·(3ζ² − 2ζ), where ζ = z/H. -/
theorem velocity_profile_at_zero_net_flow_pressure_gradient (z m tau H pgrad uz : ℝ) (hz : 0 < z) (hm : 0 < m) (htau : 0 < tau) (hH : 0 < H)
    (epgrad : pgrad = 3 * tau / (2 * H))
    (euz : uz = pgrad / m * (z ^ 2 / 2 - H * z) + tau * z / m) :
    uz = tau * H / (4 * m) * (3 * (z / H) ^ 2 - 2 * z / H) := by
  subst euz epgrad
  field_simp
  ring

/-- At the surface z = H, the thin-wedge velocity with the pressure gradient 3·tau/(2·H) equals tau·H/(4·m). -/
theorem surface_velocity_from_stress_and_depth (m tau H : ℝ) (hm : 0 < m) (htau : 0 < tau) (hH : 0 < H) :
    3 * tau / (2 * H) / m * (H ^ 2 / 2 - H * H) + tau * H / m = tau * H / (4 * m) := by
  field_simp
  ring

/-- The expression G·Pw·hw·(ζ⁴/4 − ζ³/3 + 1/30) with ζ = z/hw, which describes how far the circulation lowers the concentration below its depth mean, takes the value −G·Pw·hw/20 at the surface ζ = 1. -/
theorem advective_concentration_deficit_at_surface (x th G k Pw hw : ℝ) (hx : 0 < x) (hth : 0 < th) (hG : 0 < G) (hk : 0 < k)
    (ePw : Pw = k * th ^ 2 * x ^ 2) (ehw : hw = th * x) :
    G * (k * th ^ 2 * x ^ 2) * (th * x) * ((th * x / (th * x)) ^ 4 / 4 - (th * x / (th * x)) ^ 3 / 3 + 1 / 30) = (-G) * Pw * hw / 20 := by
  subst ehw ePw
  field_simp
  ring

end MarangoniStressAndFlowInA
